import Mathlib

/-!
# Trap occupancy and trapped-charge potential in a polysilicon channel

Electrons trapped in the polysilicon channel of a vertical memory cell affect its threshold voltage. The traps are full when the gate bias is removed, and s is the time since then. A full trap emits at the rate 1/tau; an empty one refills at the constant rate gm, the capture coefficient times the free-electron density. The occupancy f obeys df/ds = gm·(1 − f) − f/tau.

The channel is a cylindrical shell of inner radius ra and outer radius rb around an uncharged insulating core. The field is radial, and y is the distance from the axis. A uniform density nₜ of trapped electrons contributes −(q·nₜ/εₛ)·g(y) to the potential relative to the outer surface, where q is the elementary charge, εₛ the channel permittivity, and g(y) = (rb² − y²)/4 − (ra²/2)·ln(rb/y).
-/

open Real

namespace TrapOccupancyAndTrappedChargePotential

/-- For positive s, tau and gm, the occupancy f(s) = (gm·tau + exp(−(gm + 1/tau)·s))/(1 + gm·tau) satisfies the rate equation for capture and emission, df/ds = gm − (gm + 1/tau)·f. -/
theorem occupancy_with_recapture_satisfies_rate_equation (s tau gm : ℝ) (hs : 0 < s) (htau : 0 < tau) (hgm : 0 < gm) :
    deriv (fun s ↦ (gm * tau + exp ((-(gm + 1 / tau)) * s)) / (1 + gm * tau)) s = gm - (gm + 1 / tau) * (gm * tau + exp ((-(gm + 1 / tau)) * s)) / (1 + gm * tau) := by
  have hder : HasDerivAt (fun s ↦ (gm * tau + exp ((-(gm + 1 / tau)) * s)) / (1 + gm * tau)) _ s :=
    (((hasDerivAt_id' _).const_mul (-(gm + 1 / tau))).exp.const_add (gm * tau)).div_const (1 + gm * tau)
  rw [hder.deriv]
  field_simp
  ring

/-- For positive radii ra and rb, the profile g(y) = (rb² − y²)/4 − (ra²/2)·ln(rb/y) of the trapped electrons' potential has zero radial derivative at the inner radius y = ra. -/
theorem trapped_charge_potential_has_zero_slope_at_inner_radius (ra rb : ℝ) (hra : 0 < ra) (hrb : 0 < rb) :
    deriv (fun y ↦ (rb ^ 2 - y ^ 2) / 4 - ra ^ 2 / 2 * log (rb / y)) ra = 0 := by
  have hder : HasDerivAt (fun y ↦ (rb ^ 2 - y ^ 2) / 4 - ra ^ 2 / 2 * log (rb / y)) _ ra :=
    ((((hasDerivAt_id' _).fun_pow 2).const_sub (rb ^ 2)).div_const 4).fun_sub ((((hasDerivAt_const _ rb).fun_div (hasDerivAt_id' _) (by positivity)).log (by positivity)).const_mul (ra ^ 2 / 2))
  rw [hder.deriv]
  field_simp
  ring

end TrapOccupancyAndTrappedChargePotential
